import Mathlib

/-!
# Capillary pull on pairing resist lines in a wetted grating

An infinite grating of long elastic resist lines, clamped at the base, has every space filled with water to the line tops. The liquid level and the contact angle θ < 90° are taken as fixed. In each space the liquid pressure lies below ambient by 2γ cos θ divided by the gap between the tips, where γ is the surface tension. Gravity, wall slope and the direct pull of the contact line are omitted.

Ss is the width of an undisturbed space, and g stands for γ cos θ. The tips are displaced alternately by +v and −v, so neighbouring lines lean together in pairs and, for 0 < v < Ss/2, the gaps are alternately narrow, Ss − 2v, and wide, Ss + 2v. The pull on a line towards its narrow gap is the difference between the suctions on its two sides, a pressure.
-/

open Real

namespace CapillaryPullOnPairingResistLines

/-- For positive Ss, g and v with Ss ≠ 2v, the suction 2g/(Ss − 2v) minus the suction 2g/(Ss + 2v) equals 8gv/(Ss² − 4v²). -/
theorem suction_difference_of_alternating_gaps (Ss g v : ℝ) (hSs : 0 < Ss) (hg : 0 < g) (hv : 0 < v) (hne : Ss - 2 * v ≠ 0)
    (hne1 : Ss ^ 2 - 4 * v ^ 2 ≠ 0) :
    2 * g * (1 / (Ss - 2 * v) - 1 / (Ss + 2 * v)) = 8 * g * v / (Ss ^ 2 - 4 * v ^ 2) := by
  grind

/-- For positive Ss and g, the derivative of the pull 2g(1/(Ss − 2v) − 1/(Ss + 2v)) with respect to the tip displacement v equals 8g/Ss² at the upright position v = 0. -/
theorem slope_of_capillary_pull_at_zero_displacement (Ss g : ℝ) (hSs : 0 < Ss) (hg : 0 < g) (hne : Ss - 2 * 0 ≠ 0) (hne1 : Ss + 2 * 0 ≠ 0) :
    deriv (fun v ↦ 2 * g * (1 / (Ss - 2 * v) - 1 / (Ss + 2 * v))) 0 = 8 * g / Ss ^ 2 := by
  have hder : HasDerivAt (fun v ↦ 2 * g * (1 / (Ss - 2 * v) - 1 / (Ss + 2 * v))) _ 0 :=
    (((hasDerivAt_const _ 1).fun_div (((hasDerivAt_id' _).const_mul 2).const_sub Ss) (by positivity)).fun_sub ((hasDerivAt_const _ 1).fun_div (((hasDerivAt_id' _).const_mul 2).const_add Ss) (by positivity))).const_mul (2 * g)
  rw [hder.deriv]
  ring

end CapillaryPullOnPairingResistLines
